import Mathlib

/-!
# Effective diffusivity of hydrogen in tungsten with vacancy traps

Hydrogen in tungsten moves between lattice sites and is trapped at immobile, uniformly distributed vacancies, each holding at most one atom. Lattice and traps are in local equilibrium at uniform temperature T, atoms interact only by site exclusion, the vibrational free energies of both kinds of site are equal, and few lattice sites are occupied.

The occupied fraction is u for lattice sites and iso = q·u/(1 + q·u) for traps, where q = exp(e2/(k_B·T)). The number of trap sites per lattice site is r, and b = 1/(k_B·T). The energy e1 is the activation energy of lattice diffusion, and e2 is the binding energy to a vacancy, positive when the trap site is lower in energy than the lattice site.
-/

open Real

namespace EffectiveDiffusivityOfHydrogenInTungsten

/-- The ratio of effective to lattice diffusivity, 1/(1 + r·d(iso)/du) with the derivative taken along the trap isotherm, equals u/(u + r·iso·(1 − iso)). -/
theorem diffusivity_ratio_from_trap_isotherm (u q r iso : ℝ) (hu : 0 < u) (hq : 0 < q) (hr : 0 < r)
    (hne : 1 + r * deriv (fun u ↦ q * u / (1 + q * u)) u ≠ 0)
    (hne1 : u + r * iso * (1 - iso) ≠ 0) (eiso : iso = q * u / (1 + q * u)) :
    1 / (1 + r * deriv (fun u ↦ q * u / (1 + q * u)) u) = u / (u + r * iso * (1 - iso)) := by
  subst eiso
  have hder : HasDerivAt (fun u ↦ q * u / (1 + q * u)) _ u :=
    ((hasDerivAt_id' _).const_mul q).fun_div (((hasDerivAt_id' _).const_mul q).const_add 1) (by positivity)
  rw [hder.deriv]
  field_simp

/-- For an effective diffusivity proportional to exp(−b·e1)/(1 + r·exp(b·e2)), the form for low trap occupancy, the apparent activation energy (minus the derivative of its logarithm with respect to b) is e1 + e2·α/(1 + α), where α = r·exp(b·e2). -/
theorem apparent_activation_energy_at_low_trap_occupancy (r b e1 e2 : ℝ) (hr : 0 < r) (hb : 0 < b) (he1 : 0 < e1) (he2 : 0 < e2) :
    -deriv (fun b ↦ log (exp ((-b) * e1) / (1 + r * exp (b * e2)))) b = e1 + e2 * r * exp (b * e2) / (1 + r * exp (b * e2)) := by
  have hder : HasDerivAt (fun b ↦ log (exp ((-b) * e1) / (1 + r * exp (b * e2)))) _ b :=
    (((hasDerivAt_id' _).fun_neg.mul_const e1).exp.fun_div ((((hasDerivAt_id' _).mul_const e2).exp.const_mul r).const_add 1) (by positivity)).log (by positivity)
  rw [hder.deriv]
  field_simp
  ring

end EffectiveDiffusivityOfHydrogenInTungsten
